import Mathlib

/-!
# Stresses across and along a mismatched stripe in the shear-lag model

A long elastic stripe of width W is bonded to a mismatched substrate (shear-lag model, free side faces, tension positive). x is the distance across the stripe from its centre line, lam the stress-transfer length, Qs the plane-stress modulus, n the in-plane Poisson ratio and sk the crack strength. The unrelaxed stresses are sa across and sb along the stripe: sb = n·sa without lengthwise mismatch, and sb = sa for equal mismatch in both directions. The displacement is taken as u(x) = −(sa·lam/Qs)·sinh(x/lam)/cosh(W/(2·lam)). The stresses are sxx = sa + Qs·u′ across and syy = sb + n·Qs·u′ along the stripe, with u′ = du/dx. For sk < sa, the width at which the peak of sxx reaches sk is the crack-free limit exactly when sb ≤ sk + n·(sa − sk); this threshold is taken as given.
-/

open Real

namespace StressesAcrossAndAlongAMismatched

/-- For the displacement u, the stress across the stripe, sa + Qs·u′, is zero at the side face x = W/2. -/
theorem stress_across_vanishes_at_right_edge (W lam sa Qs : ℝ) (hW : 0 < W) (hlam : 0 < lam) (hsa : 0 < sa) (hQs : 0 < Qs) :
    sa + Qs * deriv (fun x ↦ (-(sa * lam / Qs)) * sinh (x / lam) / cosh (W / (2 * lam))) (W / 2) = 0 := by
  have hder : HasDerivAt (fun x ↦ (-(sa * lam / Qs)) * sinh (x / lam) / cosh (W / (2 * lam))) _ (W / 2) :=
    (((hasDerivAt_id' _).div_const lam).sinh.const_mul (-(sa * lam / Qs))).div_const (cosh (W / (2 * lam)))
  rw [hder.deriv]
  field_simp
  ring

/-- For the displacement u, the stress across the stripe, sa + Qs·u′, is zero at the side face x = −W/2. -/
theorem stress_across_vanishes_at_left_edge (W lam sa Qs : ℝ) (hW : 0 < W) (hlam : 0 < lam) (hsa : 0 < sa) (hQs : 0 < Qs) :
    sa + Qs * deriv (fun x ↦ (-(sa * lam / Qs)) * sinh (x / lam) / cosh (W / (2 * lam))) ((-W) / 2) = 0 := by
  have hder : HasDerivAt (fun x ↦ (-(sa * lam / Qs)) * sinh (x / lam) / cosh (W / (2 * lam))) _ ((-W) / 2) :=
    (((hasDerivAt_id' _).div_const lam).sinh.const_mul (-(sa * lam / Qs))).div_const (cosh (W / (2 * lam)))
  rw [hder.deriv]
  simp only [Real.sinh_eq, Real.cosh_eq, Real.tanh_eq_sinh_div_cosh]
  field_simp
  ring

/-- At x > 0, the displacement u gives the stress along the stripe as syy = sb − n·sa·cosh(x/lam)/cosh(W/(2·lam)). -/
theorem stress_along_stripe_profile (x W lam sa sb Qs n syy : ℝ) (hx : 0 < x) (hW : 0 < W) (hlam : 0 < lam) (hsa : 0 < sa)
    (hsb : 0 < sb) (hQs : 0 < Qs) (hn : 0 < n)
    (esyy : syy = sb + n * Qs * deriv (fun x ↦ (-(sa * lam / Qs)) * sinh (x / lam) / cosh (W / (2 * lam))) x) :
    syy = sb - n * sa * cosh (x / lam) / cosh (W / (2 * lam)) := by
  subst esyy
  have hder : HasDerivAt (fun x ↦ (-(sa * lam / Qs)) * sinh (x / lam) / cosh (W / (2 * lam))) _ x :=
    (((hasDerivAt_id' _).div_const lam).sinh.const_mul (-(sa * lam / Qs))).div_const (cosh (W / (2 * lam)))
  rw [hder.deriv]
  field_simp
  ring

/-- For equal mismatch in both directions (sb = sa), the stress along the stripe minus the stress across it is (1 − n)·sa·cosh(x/lam)/cosh(W/(2·lam)) at x > 0. -/
theorem stress_along_minus_across_for_equal_mismatch (x W lam sa Qs n sxx : ℝ) (hx : 0 < x) (hW : 0 < W) (hlam : 0 < lam) (hsa : 0 < sa)
    (hQs : 0 < Qs) (hn : 0 < n)
    (esxx : sxx = sa + Qs * deriv (fun x ↦ (-(sa * lam / Qs)) * sinh (x / lam) / cosh (W / (2 * lam))) x) :
    sa + n * Qs * deriv (fun x ↦ (-(sa * lam / Qs)) * sinh (x / lam) / cosh (W / (2 * lam))) x - sxx = (1 - n) * sa * cosh (x / lam) / cosh (W / (2 * lam)) := by
  subst esxx
  have hder : HasDerivAt (fun x ↦ (-(sa * lam / Qs)) * sinh (x / lam) / cosh (W / (2 * lam))) _ x :=
    (((hasDerivAt_id' _).div_const lam).sinh.const_mul (-(sa * lam / Qs))).div_const (cosh (W / (2 * lam)))
  rw [hder.deriv]
  field_simp
  ring

/-- Without lengthwise mismatch, the threshold sk + n·(sa − sk) minus the unrelaxed stress n·sa along the stripe equals (1 − n)·sk. -/
theorem threshold_margin_without_lengthwise_mismatch (sa sk n : ℝ) (hsa : 0 < sa) (hsk : 0 < sk) (hn : 0 < n) :
    sk + n * (sa - sk) - n * sa = (1 - n) * sk := by
  ring

/-- For equal mismatch in both directions, the unrelaxed stress sa along the stripe minus the threshold sk + n·(sa − sk) equals (1 − n)·(sa − sk). -/
theorem threshold_excess_for_equal_mismatch (sa sk n : ℝ) (hsa : 0 < sa) (hsk : 0 < sk) (hn : 0 < n) :
    sa - (sk + n * (sa - sk)) = (1 - n) * (sa - sk) := by
  ring

end StressesAcrossAndAlongAMismatched
